import Mathlib

/-!
# Laughlin quasiholes: plasma potential and Berry flux on the sphere

Nbs bosons in the lowest Landau level form a Laughlin state with exponent mq (filling 1/mq) and Nq pinned quasiholes. Physically mq is an even integer; the theorems take mq, Nbs and Nq as positive reals. The squared wavefunction is the Boltzmann weight of a two-dimensional Coulomb plasma, in which unit charges at distance r have energy −2·mq·ln r.

On a sphere, the number of magnetic flux quanta is Nφ = mq·(Nbs − 1) + Nq. The state is assumed nondegenerate and gapped, the motion adiabatic and the plasma screening. One quasihole then sees a total Berry flux −2π·Nbs, of which each other quasihole carries a localised part 2π/mq; the rest is the smooth one-body flux. A spin σ, meaning a coupling to Gaussian curvature, contributes 4πσ to this flux. These physical statements are taken as given; the theorems check calculus and algebra steps.
-/

open Real

namespace LaughlinQuasiholesPlasmaPotentialAndBerry

/-- The radial derivative of the plasma pair potential −2·mq·ln r, multiplied by the circumference 2πr, equals −4π·mq for every radius r > 0. -/
theorem plasma_potential_gradient_flux_through_circle (r mq : ℝ) (hr : 0 < r) (hmq : 0 < mq) :
    2 * π * r * deriv (fun r ↦ (-2) * mq * log r) r = (-4) * π * mq := by
  have hder : HasDerivAt (fun r ↦ (-2) * mq * log r) _ r :=
    ((hasDerivAt_id' _).log (by positivity)).const_mul ((-2) * mq)
  rw [hder.deriv]
  field_simp
  ring

/-- The smooth Berry flux seen by one quasihole, −2π·Nbs − 2π(Nq − 1)/mq, equals the area term −2π·Nφ/mq, with Nφ = mq·(Nbs − 1) + Nq, plus the field-independent term −2π(mq − 1)/mq. -/
theorem smooth_berry_flux_eq_area_term_plus_field_independent_term (mq Nq Nbs : ℝ) (hmq : 0 < mq) (hNq : 0 < Nq) (hNbs : 0 < Nbs) :
    (-2) * π * Nbs - 2 * π * (Nq - 1) / mq = (-2) * π * (mq * (Nbs - 1) + Nq) / mq - 2 * π * (mq - 1) / mq := by
  field_simp
  ring

/-- The field-independent flux term −2π(mq − 1)/mq equals 4πσ with σ = −(mq − 1)/(2·mq). -/
theorem field_independent_flux_eq_four_pi_mul_spin (mq : ℝ) (hmq : 0 < mq) :
    (-2) * π * (mq - 1) / mq = 4 * π * ((-(mq - 1)) / (2 * mq)) := by
  ring

end LaughlinQuasiholesPlasmaPotentialAndBerry
